import Mathlib

/-!
# Hulthén potential: zeros of the Jost factors and the s-wave phase integrand

A particle of mass m and wave number k scatters in the Hulthén potential V, with 2mV/ħ² = −(b/a²)/(exp(r/a) − 1), screening length a > 0 and dimensionless strength b > 0. Put q = ka. The s-wave Jost function is taken as given: F = ∏ [1 − b/(n(n − 2iq))] over n = 1, 2, …; below, the index n is treated as a positive real number.

At k = iκ, factor n becomes 1 − b/(n(n + 2κa)). Zeros of F with κ > 0 are the bound states.

For real q > 0 the phase shift is δ₀ = −arg F. A factor with n² > b contributes to δ₀ the integral of 2q/(t² + 4q²) over the dimensionless variable t from n − b/n to n.
-/

open Real

namespace HulthNPotentialZerosOfThe

/-- For b, n > 0, the Jost factor 1 − b/(n(n + 2κa)) vanishes at κa = (b − n²)/(2n), given that its denominator is nonzero there. -/
theorem jost_factor_vanishes (b n : ℝ) (hb : 0 < b) (hn : 0 < n) (hne : n * (n + 2 * ((b - n ^ 2) / (2 * n))) ≠ 0) :
    1 - b / (n * (n + 2 * ((b - n ^ 2) / (2 * n)))) = 0 := by
  grind

/-- For q, t > 0, the difference between 1/(2t) and the phase integrand 2q/(t² + 4q²) equals (t − 2q)²/(2t(t² + 4q²)), a square divided by a positive quantity. -/
theorem phase_integrand_gap_eq_square_ratio (q t : ℝ) (hq : 0 < q) (ht : 0 < t) :
    1 / (2 * t) - 2 * q / (t ^ 2 + 4 * q ^ 2) = (t - 2 * q) ^ 2 / (2 * t * (t ^ 2 + 4 * q ^ 2)) := by
  field_simp
  ring

end HulthNPotentialZerosOfThe
